import Mathlib

/-!
# Flash evaporation of a liquefied gas: back pressure and wall heat

A pure liquefied gas at temperature T₀ is vented to a lower pressure P and boils, cooling to its boiling point at P. The liquid has uniform temperature, vapour leaves continuously, and no heat enters from outside. The specific heat capacity c of the liquid and the latent heat h per unit mass are constant.

In the first theorem the wall gives no heat, the vapour is ideal and the liquid volume is negligible. There a = cT₀/h and x = h/(R T₀ ln(P₀/P)), with P₀ the saturation pressure at T₀ and R the Boltzmann constant divided by the molecular mass. The flash fraction, the evaporated part of the initial liquid mass, is 1 − exp(−a/(1 + x)).

In the second theorem a wall of constant heat capacity C follows the liquid temperature T. There x = cT/h, y = cT₀/h and k = C/(m₀c), with m₀ the initial liquid mass. The remaining liquid fraction is (1 + k)exp(x − y) − k.
-/

open Real

namespace FlashEvaporationOfALiquefiedGas

/-- The derivative of the flash fraction with respect to x, taken at x = 0 (the limit of vanishing back pressure), is −a exp(−a). -/
theorem deriv_flash_fraction_at_zero_back_pressure_limit (a : ℝ) (ha : 0 < a) :
    deriv (fun x ↦ 1 - exp ((-a) / (1 + x))) 0 = (-a) * exp (-a) := by
  have hder : HasDerivAt (fun x ↦ 1 - exp ((-a) / (1 + x))) _ 0 :=
    ((hasDerivAt_const _ (-a)).fun_div ((hasDerivAt_id' _).const_add 1) (by positivity)).exp.const_sub 1
  rw [hder.deriv]
  ring

/-- With wall heat included, the derivative of the remaining liquid fraction with respect to the scaled temperature x equals that fraction plus the heat capacity ratio k. -/
theorem deriv_liquid_fraction_eq_liquid_fraction_add_wall_ratio (x y k : ℝ) (hx : 0 < x) (hy : 0 < y) (hk : 0 < k) :
    deriv (fun x ↦ (1 + k) * exp (x - y) - k) x = (1 + k) * exp (x - y) - k + k := by
  have hder : HasDerivAt (fun x ↦ (1 + k) * exp (x - y) - k) _ x :=
    (((hasDerivAt_id' _).sub_const y).exp.const_mul (1 + k)).sub_const k
  rw [hder.deriv]
  ring

end FlashEvaporationOfALiquefiedGas
